import Mathlib

/-!
# Core-polarisation quantum defect of non-penetrating Rydberg states

In atomic units, a Rydberg electron with quantum numbers n and l ≥ 2 orbits, without penetrating, a spherical core of net charge Z. The symbols r2, r3, r4, r6 denote the hydrogenic averages ⟨r⁻²⟩, ⟨r⁻³⟩, ⟨r⁻⁴⟩, ⟨r⁻⁶⟩, where r is its distance from the nucleus; their formulas enter as hypotheses. The second-order polarisation shift ΔE = −(A/2)·r4 − (B/2)·r6 is taken as given. Here A is the core's static dipole polarisability and B = α_q − 6β, with α_q its static quadrupole polarisability and β its nonadiabatic dipole constant. The quantum defect m is defined by the level energy E = −Z²/(2(n−m)²); mu4 and mu6 are its first-order parts from r4 and r6. The abbreviations are L = l(l+1), Dl = (l−1/2)l(l+1/2)(l+1)(l+3/2) and Gl = (l−3/2)(l−1)(l+2)(l+5/2)·Dl.
-/

open Real

namespace CorePolarisationQuantumDefectOfNon

/-- With ⟨r⁻²⟩ = Z²/(n³(l+1/2)) and ⟨r⁻³⟩ = Z⟨r⁻²⟩/(l(l+1)), the Kramers recursion expression Z²/(2(l−1/2)(l+3/2)) · (3⟨r⁻³⟩/Z − ⟨r⁻²⟩/n²) equals the closed form Z⁴(3n² − L)/(2n⁵·Dl) for ⟨r⁻⁴⟩. -/
theorem kramers_step_gives_inverse_fourth_power_average (Z n l r2 r3 Dl L r4 : ℝ) (hZ : 0 < Z) (hn : 0 < n) (hl : 0 < l)
    (hne : 2 * n ^ 5 * Dl ≠ 0) (hne1 : 2 * (l - 1 / 2) * (l + 3 / 2) ≠ 0)
    (er2 : r2 = Z ^ 2 / (n ^ 3 * (l + 1 / 2))) (er3 : r3 = Z * r2 / (l * (l + 1)))
    (eDl : Dl = (l - 1 / 2) * l * (l + 1 / 2) * (l + 1) * (l + 3 / 2)) (eL : L = l * (l + 1))
    (er4 : r4 = Z ^ 4 * (3 * n ^ 2 - L) / (2 * n ^ 5 * Dl)) :
    Z ^ 2 / (2 * (l - 1 / 2) * (l + 3 / 2)) * (3 * r3 / Z - r2 / n ^ 2) = r4 := by
  subst er4 eL eDl er3 er2
  field_simp

/-- The derivative of the level energy −Z²/(2(n−m)²) with respect to the quantum defect m, at m = 0, is −Z²/n³. -/
theorem energy_derivative_at_zero_quantum_defect (Z n : ℝ) (hZ : 0 < Z) (hn : 0 < n) (hne : 2 * (n - 0) ^ 2 ≠ 0) :
    deriv (fun m ↦ (-Z ^ 2) / (2 * (n - m) ^ 2)) 0 = (-Z ^ 2) / n ^ 3 := by
  have hder : HasDerivAt (fun m ↦ (-Z ^ 2) / (2 * (n - m) ^ 2)) _ 0 :=
    (hasDerivAt_const _ (-Z ^ 2)).fun_div ((((hasDerivAt_id' _).const_sub n).fun_pow 2).const_mul 2) (by positivity)
  rw [hder.deriv]
  grind

/-- For positive A and B and the given closed forms of ⟨r⁻⁴⟩ and ⟨r⁻⁶⟩, the first-order quantum defect (n³/Z²)·((A/2)⟨r⁻⁴⟩ + (B/2)⟨r⁻⁶⟩) equals the sum of mu4 = AZ²(3 − L/n²)/(4·Dl) and mu6 = BZ⁴(35 − 5(6L−5)/n² + 3L(L−2)/n⁴)/(16·Gl). -/
theorem first_order_defect_eq_mu4_add_mu6 (Z n l A B Dl L mu4 Gl mu6 r4 r6 : ℝ) (hZ : 0 < Z) (hn : 0 < n) (hl : 0 < l) (hA : 0 < A)
    (hB : 0 < B) (hne : 4 * Dl ≠ 0) (hne1 : 16 * Gl ≠ 0) (hne2 : 2 * n ^ 5 * Dl ≠ 0)
    (hne3 : 8 * n ^ 7 * Gl ≠ 0)
    (eDl : Dl = (l - 1 / 2) * l * (l + 1 / 2) * (l + 1) * (l + 3 / 2)) (eL : L = l * (l + 1))
    (emu4 : mu4 = A * Z ^ 2 * (3 - L / n ^ 2) / (4 * Dl))
    (eGl : Gl = (l - 3 / 2) * (l - 1) * (l + 2) * (l + 5 / 2) * Dl)
    (emu6 : mu6 = B * Z ^ 4 * (35 - 5 * (6 * L - 5) / n ^ 2 + 3 * L * (L - 2) / n ^ 4) / (16 * Gl))
    (er4 : r4 = Z ^ 4 * (3 * n ^ 2 - L) / (2 * n ^ 5 * Dl))
    (er6 : r6 = Z ^ 6 * (35 * n ^ 4 - 5 * n ^ 2 * (6 * L - 5) + 3 * L * (L - 2)) / (8 * n ^ 7 * Gl)) :
    n ^ 3 / Z ^ 2 * (A / 2 * r4 + B / 2 * r6) = mu4 + mu6 := by
  subst er6 er4 emu6 eGl emu4 eL eDl
  field_simp
  ring

end CorePolarisationQuantumDefectOfNon
